import Mathlib

/-!
# Kinetic inductance and the phase coherence exponent of a superconducting film

A thin, uniform, dissipation-free superconducting film has an order parameter of fixed magnitude and smooth pair phase θ, without vortices or vector potential. Thermal phase waves make the coherence fall at large distances r as r^(−η), with η = k_BT/(2πJ) and stiffness J = ħ²nₛ/m. The sheet kinetic inductance Lₖ is defined by the kinetic energy ½LₖK² per area at sheet current K. The theorems are algebraic identities between these quantities.

All variables are positive: dens is the number nₛ of superfluid pairs per area, mpair the pair mass m, qc the elementary charge e (a pair carries charge of magnitude 2e), hb the reduced Planck constant ħ, gr the magnitude |∇θ| of the phase gradient, and tau the thermal energy k_BT. Pairs move with speed ħ|∇θ|/m.
-/

open Real

namespace KineticInductanceAndThePhaseCoherence

/-- The kinetic energy per area of the pairs, ½nₛm(ħ|∇θ|/m)², equals ½LₖK² with Lₖ = m/(4e²nₛ) and sheet current K = 2enₛħ|∇θ|/m. -/
theorem pair_kinetic_energy_eq_inductive_energy (dens mpair qc hb gr : ℝ) (hdens : 0 < dens) (hmpair : 0 < mpair) (hqc : 0 < qc)
    (hhb : 0 < hb) (hgr : 0 < gr) :
    dens * mpair * (hb * gr / mpair) ^ 2 / 2 = mpair / (4 * qc ^ 2 * dens) * (2 * qc * dens * hb * gr / mpair) ^ 2 / 2 := by
  field_simp
  ring

/-- The exponent η = mk_BT/(2πħ²nₛ) equals 1/(nₛλ²), where λ² = 2πħ²/(mk_BT) is the squared thermal wavelength of a pair. -/
theorem exponent_eq_inverse_phase_space_density (dens mpair hb tau : ℝ) (hdens : 0 < dens) (hmpair : 0 < mpair) (hhb : 0 < hb)
    (htau : 0 < tau) :
    mpair * tau / (2 * π * hb ^ 2 * dens) = 1 / (dens * (2 * π * hb ^ 2 / (mpair * tau))) := by
  field_simp

/-- With Lₖ = m/(4e²nₛ) and J = ħ²nₛ/m, the expression 2e²k_BT·Lₖ/(πħ²) equals the exponent η = k_BT/(2πJ). -/
theorem exponent_inductance_form_eq_stiffness_form (dens mpair qc hb tau : ℝ) (hdens : 0 < dens) (hmpair : 0 < mpair) (hqc : 0 < qc)
    (hhb : 0 < hb) (htau : 0 < tau) :
    2 * qc ^ 2 * tau * (mpair / (4 * qc ^ 2 * dens)) / (π * hb ^ 2) = tau / (2 * π * (hb ^ 2 * dens / mpair)) := by
  field_simp
  ring

end KineticInductanceAndThePhaseCoherence
